import Mathlib

/-!
# Ion-sound limit in a plasma with negative ions

A steady plane discharge contains electrons, negative ions and one species of positive ion, all singly charged. The plasma is neutral, and electrons and negative ions obey Boltzmann relations with uniform temperatures. The pressure of the positive ions is neglected.

g is the electron temperature divided by the negative-ion temperature. y is the potential drop from the midplane times the elementary charge, divided by the electron thermal energy. The density ratio of negative ions to electrons is a at the place considered in the theorem on the ion-sound flux. In the theorems with y, a is its midplane value and at' its value at y. The electron density relative to the midplane is exp(-y).

The ion-sound speed is u_B √((1 + r)/(1 + g r)), with r the local density ratio and u_B² the electron thermal energy divided by the positive-ion mass.
-/

open Real

namespace IonSoundLimitInAPlasma

/-- For positive ions moving at the ion-sound speed, the derivative of the logarithm of their flux with respect to the logarithm of the density ratio a is a quadratic in a divided by 2(g - 1)(1 + a)(1 + g a). -/
theorem log_derivative_of_ion_sound_flux (a g : ℝ) (ha : 0 < a) (hg : 0 < g) (hne : g - 1 ≠ 0)
    (hne1 : 2 * (g - 1) * (1 + a) * (1 + g * a) ≠ 0) :
    a * deriv (fun a ↦ log a / (g - 1) + 3 * log (1 + a) / 2 - log (1 + g * a) / 2) a = (2 * g ^ 2 * a ^ 2 - (g ^ 2 - 6 * g + 1) * a + 2) / (2 * (g - 1) * (1 + a) * (1 + g * a)) := by
  have hder : HasDerivAt (fun a ↦ log a / (g - 1) + 3 * log (1 + a) / 2 - log (1 + g * a) / 2) _ a :=
    ((((hasDerivAt_id' _).log (by positivity)).div_const (g - 1)).fun_add (((((hasDerivAt_id' _).const_add 1).log (by positivity)).const_mul 3).div_const 2)).fun_sub (((((hasDerivAt_id' _).const_mul g).const_add 1).log (by positivity)).div_const 2)
  rw [hder.deriv]
  field_simp
  ring

/-- The discriminant of the quadratic 2g²r² - (g² - 6g + 1)r + 2 in the density ratio r, the numerator in the logarithmic derivative of the ion-sound flux, equals (g - 1)²(g² - 10g + 1). -/
theorem discriminant_of_flux_quadratic_factorises (g : ℝ) (hg : 0 < g) :
    (g ^ 2 - 6 * g + 1) ^ 2 - 16 * g ^ 2 = (g - 1) ^ 2 * (g ^ 2 - 10 * g + 1) := by
  ring

/-- The derivative of the positive-ion density with respect to y, in units of the midplane electron density, is minus the sum of the electron density and g times the negative-ion density. -/
theorem deriv_positive_ion_density_wrt_potential_drop (a g y at' : ℝ) (ha : 0 < a) (hg : 0 < g) (hy : 0 < y)
    (eat' : at' = a * exp ((-(g - 1)) * y)) :
    deriv (fun y ↦ exp (-y) * (1 + a * exp ((-(g - 1)) * y))) y = (-exp (-y)) * (1 + g * at') := by
  subst eat'
  have hder : HasDerivAt (fun y ↦ exp (-y) * (1 + a * exp ((-(g - 1)) * y))) _ y :=
    (hasDerivAt_id' _).fun_neg.exp.fun_mul ((((hasDerivAt_id' _).const_mul (-(g - 1))).exp.const_mul a).const_add 1)
  rw [hder.deriv]
  ring

/-- For positive ions created at rest and flowing without gas friction from a midplane where they are at rest, consider their density times the difference between their squared velocity and the squared ion-sound speed, in units of the midplane electron density times u_B². Its derivative with respect to y is exp(-y)(1 + at')/(1 + g at')² times the quadratic 2g²at'² - (g² - 6g + 1)at' + 2. -/
theorem deriv_ion_sound_excess_wrt_potential_drop (a g y at' : ℝ) (ha : 0 < a) (hg : 0 < g) (hy : 0 < y)
    (eat' : at' = a * exp ((-(g - 1)) * y)) :
    deriv (fun y ↦ 1 + a / g - exp (-y) * (1 + a * exp ((-(g - 1)) * y) / g) - exp (-y) * (1 + a * exp ((-(g - 1)) * y)) ^ 2 / (1 + g * (a * exp ((-(g - 1)) * y)))) y = exp (-y) * (1 + at') * (2 * g ^ 2 * at' ^ 2 - (g ^ 2 - 6 * g + 1) * at' + 2) / (1 + g * at') ^ 2 := by
  subst eat'
  have hder : HasDerivAt (fun y ↦ 1 + a / g - exp (-y) * (1 + a * exp ((-(g - 1)) * y) / g) - exp (-y) * (1 + a * exp ((-(g - 1)) * y)) ^ 2 / (1 + g * (a * exp ((-(g - 1)) * y)))) _ y :=
    (((hasDerivAt_id' _).fun_neg.exp.fun_mul (((((hasDerivAt_id' _).const_mul (-(g - 1))).exp.const_mul a).div_const g).const_add 1)).const_sub (1 + a / g)).fun_sub (((hasDerivAt_id' _).fun_neg.exp.fun_mul (((((hasDerivAt_id' _).const_mul (-(g - 1))).exp.const_mul a).const_add 1).fun_pow 2)).fun_div (((((hasDerivAt_id' _).const_mul (-(g - 1))).exp.const_mul a).const_mul g).const_add 1) (by positivity))
  rw [hder.deriv]
  field_simp
  ring

end IonSoundLimitInAPlasma
